import Mathlib

/-!
# Parallel pumping of spin waves: dispersion slope, detuning and threshold factor

An isotropic insulating ferromagnet with Gilbert damping α is pumped at angular frequency wp parallel to its magnetisation Mₛ. Spin waves are treated linearly and magnetostatically, with weak damping and pump.

With γ₀ = μ₀γ (γ the gyromagnetic ratio's magnitude), wH = γ₀H₀ for internal static field H₀, and wM = γ₀Mₛ. For wave number k and exchange length λ, w1 = wH + wM·λ²k². SS is sin²θ, θ being the angle between wave vector and magnetisation. The spin-wave frequency is ωₖ = √(w1·(w1 + wM·SS)), and et is the amplitude decay rate.

At detuning δ = ωₖ − wp/2, a mode's threshold pump amplitude is h₀√(1 + δ²/et²), where h₀ = 4ωₖ·et/(γ₀·wM·SS). A small detuning changes ln h₀ by qq·δ/wp, defining qq, and the square root's logarithm by δ²/(2·et²). On resonance, SS = (wp²/4 − w1²)/(w1·wM) and the threshold is (α·wp/γ₀)·√(1 + wp²/(wM·SS)²).
-/

open Real

namespace ParallelPumpingOfSpinWavesDispersion

/-- For positive w1, wM and SS, the derivative of the spin-wave frequency ωₖ with respect to w1, at fixed wM and SS, is (w1 + wM·SS/2)/ωₖ. The numerator is the mean of the two stiffness frequencies w1 and w1 + wM·SS. -/
theorem spin_wave_frequency_deriv_eq_mean_stiffness_div_frequency (w1 wM SS : ℝ) (hw1 : 0 < w1) (hwM : 0 < wM) (hSS : 0 < SS) :
    deriv (fun w1 ↦ √(w1 * (w1 + wM * SS))) w1 = (w1 + wM * SS / 2) / √(w1 * (w1 + wM * SS)) := by
  have hder : HasDerivAt (fun w1 ↦ √(w1 * (w1 + wM * SS))) _ w1 :=
    ((hasDerivAt_id' _).fun_mul ((hasDerivAt_id' _).add_const (wM * SS))).sqrt (by positivity)
  rw [hder.deriv]
  ring

/-- For positive wp, et and qq, the small-detuning expression qq·δ/wp + δ²/(2·et²) for the change in the logarithm of the threshold takes the value −qq²·et²/(2·wp²) at the detuning δ = −qq·et²/wp. -/
theorem log_threshold_change_at_detuning_quadratic_in_decay_rate (wp et qq : ℝ) (hwp : 0 < wp) (het : 0 < et) (hqq : 0 < qq) :
    qq * ((-qq) * et ^ 2 / wp) / wp + ((-qq) * et ^ 2 / wp) ^ 2 / (2 * et ^ 2) = (-qq ^ 2) * et ^ 2 / (2 * wp ^ 2) := by
  field_simp
  ring

/-- Let SS have its resonant value for w1 = wH (exchange term neglected), namely (wp²/4 − wH²)/(wH·wM). For positive wH, wM and wp with wp² ≠ 4·wH², the expression 1 + wp²/(wM·SS)² under the root in the resonant threshold then equals the square of (wp² + 4·wH²)/(wp² − 4·wH²). -/
theorem squared_threshold_factor_without_exchange (wH wM wp : ℝ) (hwH : 0 < wH) (hwM : 0 < wM) (hwp : 0 < wp)
    (hne : (wM * ((wp ^ 2 / 4 - wH ^ 2) / (wH * wM))) ^ 2 ≠ 0)
    (hne1 : wp ^ 2 - 4 * wH ^ 2 ≠ 0) :
    1 + wp ^ 2 / (wM * ((wp ^ 2 / 4 - wH ^ 2) / (wH * wM))) ^ 2 = ((wp ^ 2 + 4 * wH ^ 2) / (wp ^ 2 - 4 * wH ^ 2)) ^ 2 := by
  field_simp
  ring

end ParallelPumpingOfSpinWavesDispersion
